import Mathlib

/-!
# rf SQUID coupled to a tank circuit: branch end, power balance and jump threshold

A noiseless superconducting ring (inductance LL; one sinusoidal Josephson junction with critical current Ic, shunt resistance R, capacitance C) couples weakly to a tank (inductance LT, quality factor QQ, coupling coefficient kk, mutual inductance MS) driven resonantly at angular frequency ww. IrfS and VS are the in-phase feed-current and tank-voltage amplitudes. Fluxes are in units of P0/(2π), P0 being the flux quantum; aa is the applied rf flux amplitude. A fraction nu of cycles contains a hysteresis loop costing AA·P0²/(4π²·LL).

With β=2π·LL·Ic/P0>1 and ss=√(β²−1), the static branch through the origin ends at applied flux xc=π−arctan(ss)+ss. Put ε=ww·LL/R, gg=R²C/LL, pp=√(aa/ss); θ is the drive phase from the crest. At the jump threshold, expanding in ε at fixed aa, the ring's flux relative to its branch-end value is (pp·θ+qS·θ²+…) + ε(c0S+c1S·θ+…) + …, and the crest exceeds xc by ε·pp+ε²·d2S+….
-/

open Real

namespace RfSquidCoupledToATank

/-- Let MS = kk·√(LL·LT) and VS = ww·LT·P0·aa/(2π·MS), and let the supplied power IrfS·VS/2 equal the tank loss plus the hysteresis loss. Then the scaled drive 2π·QQ·MS·IrfS/P0 equals aa + nu·kk²·QQ·AA/(π·aa). -/
theorem power_balance_in_scaled_drive (aa kk QQ AA ww LL LT P0 nu MS VS IrfS : ℝ) (haa : 0 < aa) (hkk : 0 < kk) (hQQ : 0 < QQ)
    (hAA : 0 < AA) (hww : 0 < ww) (hLL : 0 < LL) (hLT : 0 < LT) (hP0 : 0 < P0) (hnu : 0 < nu)
    (eMS : MS = kk * √(LL * LT)) (eVS : VS = ww * LT * P0 * aa / (2 * π * MS))
    (eIrfS : IrfS = 2 / VS * (VS ^ 2 / (2 * QQ * ww * LT) + nu * ww / (2 * π) * AA * P0 ^ 2 / (4 * π ^ 2 * LL))) :
    2 * π * QQ * MS * IrfS / P0 = aa + nu * kk ^ 2 * QQ * AA / (π * aa) := by
  subst eIrfS eVS eMS
  field_simp
  rw [Real.sq_sqrt (by positivity)]
  ring

/-- For ss > 0, the derivative of the branch-end flux xc = π − arctan ss + ss divided by the (nonzero) derivative of β = √(1 + ss²), both with respect to ss, equals ss/√(1 + ss²). This is dxc/dβ = ss/β in parametric form. -/
theorem branch_end_flux_derivative_wrt_beta (ss : ℝ) (hss : 0 < ss) (hne : deriv (fun ss ↦ √(1 + ss ^ 2)) ss ≠ 0) :
    deriv (fun ss ↦ π - arctan ss + ss) ss / deriv (fun ss ↦ √(1 + ss ^ 2)) ss = ss / √(1 + ss ^ 2) := by
  have hder1 : HasDerivAt (fun ss ↦ π - arctan ss + ss) _ ss :=
    ((hasDerivAt_id' _).arctan.const_sub π).fun_add (hasDerivAt_id' _)
  have hder2 : HasDerivAt (fun ss ↦ √(1 + ss ^ 2)) _ ss :=
    (((hasDerivAt_id' _).fun_pow 2).const_add 1).sqrt (by positivity)
  rw [hder1.deriv, hder2.deriv]
  field_simp
  rw [Real.sq_sqrt (by positivity)]
  ring

/-- With the given expressions for the trajectory coefficients qS, c0S and c1S, the combination 2·gg·qS + c1S − ss·c0S²/2 equals (pp² − 1)/(8·ss) + 19·pp²/(72·ss³) + gg·pp²/(3·ss), the expression for the second-order overshoot coefficient d2S. -/
theorem second_order_overshoot_coefficient_closed_form (ss pp gg c0S c1S d2S qS : ℝ) (hss : 0 < ss) (hpp : 0 < pp) (hgg : 0 < gg)
    (ec0S : c0S = pp / (3 * ss ^ 2))
    (ec1S : c1S = 23 * pp ^ 2 / (72 * ss ^ 3) + (pp ^ 2 - 1) / (8 * ss))
    (ed2S : d2S = (pp ^ 2 - 1) / (8 * ss) + 19 * pp ^ 2 / (72 * ss ^ 3) + gg * pp ^ 2 / (3 * ss))
    (eqS : qS = pp ^ 2 / (6 * ss)) :
    2 * gg * qS + c1S - ss * c0S ^ 2 / 2 = d2S := by
  subst eqS ed2S ec1S ec0S
  field_simp
  ring

end RfSquidCoupledToATank
